import Mathlib

/-!
# Self-cooling of an evaporating bubbler

Carrier gas enters a bubbler at the bath temperature T0 and leaves saturated with vapour at the liquid temperature T. Evaporation cools the liquid; the bath and the incoming gas supply heat. The gases are ideal, and the heat of vaporisation L is constant.

The saturation pressure is ps at T and p0 at T0; lam = L/R. At T0, vapour leaves at the molar rate n₀, q = L·n₀ is the heat it draws per unit time, and b1 = d ln n/dT is the logarithmic slope of the vapour delivery n. With delivery linearised in the cooling (T0 minus liquid temperature), th1 is the steady cooling and tht the cooling at time t, with time constant ta. Cs is the heat capacity of liquid and vessel.

The total heat conductance is Hs = k1 + g·c1, with wall conductance k1, molar carrier flow g and carrier molar heat capacity c1; a1 = L·b1·n₀/g is held constant.
-/

open Real

namespace SelfCoolingOfAnEvaporatingBubbler

/-- The exponential vapour pressure law has the relative temperature slope lam/T², as the Clapeyron equation for an ideal vapour with negligible liquid volume requires. -/
theorem vapour_pressure_satisfies_clapeyron (T T0 lam p0 ps : ℝ) (hT : 0 < T) (hT0 : 0 < T0) (hlam : 0 < lam) (hp0 : 0 < p0)
    (eps : ps = p0 * exp ((-lam) * (1 / T - 1 / T0))) :
    deriv (fun T ↦ p0 * exp ((-lam) * (1 / T - 1 / T0))) T / ps = lam / T ^ 2 := by
  subst eps
  have hder : HasDerivAt (fun T ↦ p0 * exp ((-lam) * (1 / T - 1 / T0))) _ T :=
    ((((hasDerivAt_const _ 1).fun_div (hasDerivAt_id' _) (by positivity)).sub_const (1 / T0)).const_mul (-lam)).exp.const_mul p0
  rw [hder.deriv]
  field_simp
  ring

/-- At the cooling th1 = q/(Hs + q·b1), the heat supplied equals the heat drawn by the linearised evaporation. -/
theorem steady_cooling_balances_linearised_heat_flows (Hs q b1 th1 : ℝ) (hHs : 0 < Hs) (hq : 0 < q) (hb1 : 0 < b1)
    (eth1 : th1 = q / (Hs + q * b1)) :
    Hs * th1 = q * (1 - b1 * th1) := by
  subst eth1
  field_simp
  ring

/-- At the cooling th1, the heat supplied falls short of q by the fraction b1·th1. -/
theorem fractional_heat_shortfall_at_steady_cooling (Hs q b1 th1 : ℝ) (hHs : 0 < Hs) (hq : 0 < q) (hb1 : 0 < b1)
    (eth1 : th1 = q / (Hs + q * b1)) :
    1 - Hs * th1 / q = b1 * th1 := by
  subst eth1
  field_simp
  ring

/-- The ratio q·b1/Hs, written as a1·g/(k1 + g·c1), has the derivative a1·k1/(k1 + g·c1)² with respect to the carrier flow g. -/
theorem feedback_ratio_slope_in_carrier_flow (g a1 k1 c1 : ℝ) (hg : 0 < g) (ha1 : 0 < a1) (hk1 : 0 < k1) (hc1 : 0 < c1) :
    deriv (fun g ↦ a1 * g / (k1 + g * c1)) g = a1 * k1 / (k1 + g * c1) ^ 2 := by
  have hder : HasDerivAt (fun g ↦ a1 * g / (k1 + g * c1)) _ g :=
    ((hasDerivAt_id' _).const_mul a1).fun_div (((hasDerivAt_id' _).mul_const c1).const_add k1) (by positivity)
  rw [hder.deriv]
  ring

/-- The cooling th1·(1 − exp(−t/ta)), with ta = Cs/(Hs + q·b1), satisfies the linearised energy balance: Cs times its time derivative equals the heat drawn by evaporation minus the heat supplied. -/
theorem exponential_cooling_satisfies_linearised_energy_balance (Hs q b1 Cs t ta th1 tht : ℝ) (hHs : 0 < Hs) (hq : 0 < q) (hb1 : 0 < b1) (hCs : 0 < Cs)
    (ht : 0 < t) (eta : ta = Cs / (Hs + q * b1)) (eth1 : th1 = q / (Hs + q * b1))
    (etht : tht = th1 * (1 - exp ((-t) / ta))) :
    Cs * deriv (fun t ↦ q / (Hs + q * b1) * (1 - exp ((-t) / (Cs / (Hs + q * b1))))) t = q * (1 - b1 * tht) - Hs * tht := by
  subst etht eth1 eta
  have hder : HasDerivAt (fun t ↦ q / (Hs + q * b1) * (1 - exp ((-t) / (Cs / (Hs + q * b1))))) _ t :=
    (((hasDerivAt_id' _).fun_neg.div_const (Cs / (Hs + q * b1))).exp.const_sub 1).const_mul (q / (Hs + q * b1))
  rw [hder.deriv]
  field_simp
  ring

end SelfCoolingOfAnEvaporatingBubbler
